import Mathlib

/-!
# Upper subbands and charge waves in a metallic tube above a ground plane

A metallic tube with four channels has kinetic inductance L₀ and quantum capacitance C₀ per unit length; its electrostatic capacitance to a ground plane is CE, and rr = C₀/CE. Thermally populated upper subbands give CQ = C₀(1 + aa) and 1/LK = (1 + bb)/L₀. The transmission-line formula for the wave speed is √((1/LK)(1/CE + 1/CQ)).

Electrons are independent and collisionless. A state of energy E responds with weight w = βy/(1 + y)², where y = exp(−β|E − μ|), β = 1/(kB T) and μ is the chemical potential. A wave of speed s and potential amplitude φ changes the occupation of a state of velocity v by −eφw·v/(s − v), with e the elementary charge. In the last theorem, y instead is a parameter scaling both corrections aa and bb.
-/

open Real

namespace UpperSubbandsAndChargeWavesIn

/-- For y > 0, the product of 1 − 2y and the denominator (1 + y)² of the thermal weight falls short of 1 by exactly 3y² + 2y³. -/
theorem thermal_weight_bound_remainder (y : ℝ) (hy : 0 < y) :
    1 - (1 - 2 * y) * (1 + y) ^ 2 = 3 * y ^ 2 + 2 * y ^ 3 := by
  ring

/-- For positive v and s with s ≠ v, the part of the response factor v/(s − v) that is even in the velocity v equals v²/(s² − v²). -/
theorem even_part_of_wave_response (v s : ℝ) (hv : 0 < v) (hs : 0 < s) (hne : s - v ≠ 0) (hne1 : s ^ 2 - v ^ 2 ≠ 0) :
    (v / (s - v) - v / (s + v)) / 2 = v ^ 2 / (s ^ 2 - v ^ 2) := by
  field_simp
  ring

/-- For positive rr, aa and bb, take the speed given by the transmission-line formula with corrections y·aa and y·bb, divided by its four-channel value. Its derivative with respect to y at y = 0 is (bb − aa/(1 + rr))/2. -/
theorem line_formula_first_order_speed_shift (rr aa bb : ℝ) (hrr : 0 < rr) (haa : 0 < aa) (hbb : 0 < bb) (hne : 1 + 0 * aa ≠ 0) :
    deriv (fun y ↦ √((1 + y * bb) * (rr + 1 / (1 + y * aa)) / (rr + 1))) 0 = (bb - aa / (1 + rr)) / 2 := by
  have hder : HasDerivAt (fun y ↦ √((1 + y * bb) * (rr + 1 / (1 + y * aa)) / (rr + 1))) _ 0 :=
    (((((hasDerivAt_id' _).mul_const bb).const_add 1).fun_mul (((hasDerivAt_const _ 1).fun_div (((hasDerivAt_id' _).mul_const aa).const_add 1) (by positivity)).const_add rr)).div_const (rr + 1)).sqrt (by positivity)
  rw [hder.deriv]
  grind

end UpperSubbandsAndChargeWavesIn
